import Mathlib

/-!
# Hartree–exchange cancellation and static screening in GW+EDMFT for the extended Hubbard model

In the GW+EDMFT treatment of the extended Hubbard model, u > 0 is the on-site repulsion U, and nup, ndn are the mean site occupations with spin up and down. At first order, the Hartree energy per site is u(nup + ndn)²/2, and the exchange energy from the GW diagram is −u(nup² + ndn²)/2.

Screening is considered for the half-filled isolated atom, the limit without hopping or neighbour repulsion. Here x0 = Uχ₀ is dimensionless, so x0/u is the static charge susceptibility χ₀. The static polarization is taken to be P = −χ₀/(1 − Uχ₀) = −(x0/u)/(1 − x0). A bare interaction x is screened according to the Dyson equation W = x/(1 − xP); on the lattice, x stands for the momentum-dependent interaction. These expressions are premises, and the theorems are algebra and calculus steps with them.
-/

open Real

namespace HartreeExchangeCancellationAndStaticScreening

/-- For positive u and occupations, the on-site Hartree and exchange energies add up to u·nup·ndn: the equal-spin terms cancel. -/
theorem hartree_plus_exchange_leaves_opposite_spin_term (u nup ndn : ℝ) (hu : 0 < u) (hnup : 0 < nup) (hndn : 0 < ndn) :
    u * (nup + ndn) ^ 2 / 2 - u * (nup ^ 2 + ndn ^ 2) / 2 = u * nup * ndn := by
  ring

/-- With the polarization P = −χ₀/(1 − Uχ₀), the static screened interaction U/(1 − UP) equals U − U²χ₀, for positive U and χ₀ and nonzero denominators. -/
theorem static_screened_interaction_in_terms_of_susceptibility (u x0 : ℝ) (hu : 0 < u) (hx0 : 0 < x0) (hne : 1 + u * (x0 / u) / (1 - x0) ≠ 0)
    (hne1 : 1 - x0 ≠ 0) :
    u / (1 + u * (x0 / u) / (1 - x0)) = u - u ^ 2 * (x0 / u) := by
  field_simp
  ring

/-- At fixed polarization P = −χ₀/(1 − Uχ₀), the derivative of the screened interaction x/(1 − xP) with respect to the bare interaction x, taken at x = U, equals (1 − Uχ₀)², for positive U and χ₀ and nonzero denominators. -/
theorem deriv_screened_interaction_wrt_bare_interaction (u x0 : ℝ) (hu : 0 < u) (hx0 : 0 < x0) (hne : 1 + u * (x0 / u) / (1 - x0) ≠ 0)
    (hne1 : 1 - x0 ≠ 0) :
    deriv (fun x ↦ x / (1 + x * (x0 / u) / (1 - x0))) u = (1 - x0) ^ 2 := by
  have hder : HasDerivAt (fun x ↦ x / (1 + x * (x0 / u) / (1 - x0))) _ u :=
    (hasDerivAt_id' _).fun_div ((((hasDerivAt_id' _).mul_const (x0 / u)).div_const (1 - x0)).const_add 1) (by positivity)
  rw [hder.deriv]
  field_simp
  ring

end HartreeExchangeCancellationAndStaticScreening
